import Mathlib

/-!
# The first-order doubles block in SOPPA and a model of Be 2s–2p

In the second-order polarisation propagator approximation (SOPPA), folding one double excitation into the singles block adds −C²/(D − ω), with coupling C, doubles energy D and excitation energy ω. SOPPA takes D = D⁽⁰⁾; here D = D⁽⁰⁾ + lam·D⁽¹⁾. In the first theorem f0 = C, f1 = D⁽⁰⁾ − ω and f2 = D⁽¹⁾, all assumed positive, and the derivative is with respect to lam.

In a two-electron model of the Be valence shell, the s, p and d shells share one radial function, and Rₖ is the radial Coulomb integral of multipole order k. The ¹P double excitation pd has D⁽¹⁾ = −2R₀ + (2/5)(R₁ + R₂) + (9/35)R₃, which is negative. Since Rₖ decreases with k, replacing R₁, R₂ and R₃ by R₀ bounds it from above. In the second theorem f0 = R₀ > 0.
-/

open Real

namespace TheFirstOrderDoublesBlockIn

/-- For positive C, D⁽⁰⁾ − ω and D⁽¹⁾, the derivative of the folded term −C²/(D⁽⁰⁾ − ω + lam·D⁽¹⁾) with respect to lam at lam = 0 is C²D⁽¹⁾/(D⁽⁰⁾ − ω)². -/
theorem folded_term_derivative_in_doubles_correction (f0 f1 f2 : ℝ) (hf0 : 0 < f0) (hf1 : 0 < f1) (hf2 : 0 < f2) (hne : f1 + 0 * f2 ≠ 0) :
    deriv (fun lam ↦ (-f0 ^ 2) / (f1 + lam * f2)) 0 = f0 ^ 2 * f2 / f1 ^ 2 := by
  have hder : HasDerivAt (fun lam ↦ (-f0 ^ 2) / (f1 + lam * f2)) _ 0 :=
    (hasDerivAt_const _ (-f0 ^ 2)).fun_div (((hasDerivAt_id' _).mul_const f2).const_add f1) (by positivity)
  rw [hder.deriv]
  ring

/-- With R₁, R₂ and R₃ each replaced by R₀, the expression −2R₀ + (2/5)(R₁ + R₂) + (9/35)R₃ for the first-order doubles correction equals −(33/35)R₀. -/
theorem doubles_correction_at_equal_radial_integrals (f0 : ℝ) (hf0 : 0 < f0) :
    (-2) * f0 + 2 * (f0 + f0) / 5 + 9 * f0 / 35 = (-33) * f0 / 35 := by
  ring

end TheFirstOrderDoublesBlockIn
